import Mathlib

/-!
# Spin-exchange rates and the low-field linewidth of an alkali vapour

An alkali vapour (electron spin 1/2, nuclear spin I) is weakly polarized across a field B. Its hyperfine manifolds a (F=I+1/2) and b (F=I−1/2) carry mean spins f_a and f_b; coherences between them are dropped. With n=2I+1 and spin-exchange time tau, the linearized collision term is taken as given:

tau·df_a/dt = −f_a + (n+2)/(2n)·⟨I⟩ + (n+1)(n+2)/(6n)·⟨S⟩,

where ⟨I⟩=((n−1)f_a+(n+1)f_b)/n and ⟨S⟩=(f_a−f_b)/n.

The rates kas and kbs describe spin transfer from a to b and from b to a, respectively. The slowing-down factor is qs=(n²+2)/3, while rs=qs/n and Ks=2qs/(n²·tau). The low-field precession angular frequency is w=γB/qs, with γ the electron gyromagnetic ratio. For γB/n ≪ Ks, the leading-order exchange contribution to the transverse decay rate, the exchange width, is taken as (rs²−1)w²/Ks. The theorems are algebraic identities among these quantities.
-/

open Real

namespace SpinExchangeRatesAndTheLow

/-- With ⟨I⟩ and ⟨S⟩ written in terms of f_a and f_b, the coefficient of f_a in the collision term tau·df_a/dt equals −kas·tau, where kas = (n−1)(n−2)/(3n²·tau). -/
theorem collision_coefficient_of_fa_eq_neg_ka_mul_tau (n tau kas : ℝ) (hn : 0 < n) (htau : 0 < tau)
    (ekas : kas = (n - 1) * (n - 2) / (3 * n ^ 2 * tau)) :
    (-1) + (n + 2) / (2 * n) * (n - 1) / n + (n + 1) * (n + 2) / (6 * n) / n = (-kas) * tau := by
  subst ekas
  field_simp
  ring

/-- The coefficient of f_b in the collision term tau·df_a/dt equals kbs·tau, where kbs = (n+1)(n+2)/(3n²·tau). -/
theorem collision_coefficient_of_fb_eq_kb_mul_tau (n tau kbs : ℝ) (hn : 0 < n) (htau : 0 < tau)
    (ekbs : kbs = (n + 1) * (n + 2) / (3 * n ^ 2 * tau)) :
    (n + 2) / (2 * n) * (n + 1) / n - (n + 1) * (n + 2) / (6 * n) / n = kbs * tau := by
  subst ekbs
  field_simp
  ring

/-- The two spin transfer rates kas and kbs add up to Ks = 2qs/(n²·tau). -/
theorem sum_of_transfer_rates (n tau qs Ks kas kbs : ℝ) (hn : 0 < n) (htau : 0 < tau) (eqs : qs = (n ^ 2 + 2) / 3)
    (eKs : Ks = 2 * qs / (n ^ 2 * tau)) (ekas : kas = (n - 1) * (n - 2) / (3 * n ^ 2 * tau))
    (ekbs : kbs = (n + 1) * (n + 2) / (3 * n ^ 2 * tau)) :
    kas + kbs = Ks := by
  subst ekbs ekas eKs eqs
  ring

/-- The transfer rate from b to a exceeds the rate from a to b by Ks/rs. -/
theorem difference_of_transfer_rates (n tau qs Ks kas kbs rs : ℝ) (hn : 0 < n) (htau : 0 < tau) (eqs : qs = (n ^ 2 + 2) / 3)
    (eKs : Ks = 2 * qs / (n ^ 2 * tau)) (ekas : kas = (n - 1) * (n - 2) / (3 * n ^ 2 * tau))
    (ekbs : kbs = (n + 1) * (n + 2) / (3 * n ^ 2 * tau)) (ers : rs = qs / n) :
    kbs - kas = Ks / rs := by
  subst ers ekbs ekas eKs eqs
  field_simp
  ring

/-- The leading-order exchange width (rs²−1)w²/Ks equals w²·tau times the coefficient (qs²−n²)/(2qs). -/
theorem low_field_width_in_terms_of_exchange_time (n tau w qs Ks rs : ℝ) (hn : 0 < n) (htau : 0 < tau) (hw : 0 < w)
    (eqs : qs = (n ^ 2 + 2) / 3) (eKs : Ks = 2 * qs / (n ^ 2 * tau)) (ers : rs = qs / n) :
    (rs ^ 2 - 1) * w ^ 2 / Ks = w ^ 2 * tau * (qs ^ 2 - n ^ 2) / (2 * qs) := by
  subst ers eKs eqs
  field_simp

end SpinExchangeRatesAndTheLow
